import Mathlib

/-!
# Algebra for a lower bound on the correlation energy of a two-electron 1s density

Two nonrelativistic electrons form a singlet Φ in a 1s orbital proportional to exp(−ζr), with ζ > 0, in Hartree atomic units. Φ is the ground state of two noninteracting electrons bound to a charge ζ, with excitation gap Δ = 3ζ²/8. For the electron separation u, the means of 1/u and 1/u² in Φ are J = 5ζ/8 and K = 2ζ²/3, and σ² = K − J² is the variance of the repulsion. For ζ > 5/3, the correlation energy of this density is at least −σ²/(Δ − J). These values and this bound are taken as given; the theorems prove the algebra that evaluates the bound. In the first theorem z is the exponent ζ. In the second, y is ζ − 2, so y + 2 is the exponent and y > 0 means ζ > 2.
-/

open Real

namespace AlgebraForALowerBoundOn

/-- For an orbital exponent z > 0, the variance of the electron repulsion, K − J² = 2z²/3 − (5z/8)², equals 53z²/192. -/
theorem repulsion_variance_closed_form (z : ℝ) (hz : 0 < z) :
    2 * z ^ 2 / 3 - (5 * z / 8) ^ 2 = 53 * z ^ 2 / 192 := by
  ring

/-- For an orbital exponent ζ = y + 2 > 2, with the denominators assumed nonzero, the ratio σ²/(Δ − J) = (53ζ²/192)/(3ζ²/8 − 5ζ/8) equals 53ζ/(24(3ζ − 5)). -/
theorem variance_over_gap_minus_repulsion_closed_form (y : ℝ) (hy : 0 < y) (hne : 3 * (y + 2) ^ 2 / 8 - 5 * (y + 2) / 8 ≠ 0)
    (hne1 : 24 * (3 * (y + 2) - 5) ≠ 0) :
    53 * (y + 2) ^ 2 / 192 / (3 * (y + 2) ^ 2 / 8 - 5 * (y + 2) / 8) = 53 * (y + 2) / (24 * (3 * (y + 2) - 5)) := by
  field_simp
  ring

end AlgebraForALowerBoundOn
